import Mathlib

/-!
# Tunnelling exponent of a dielectric film: barrier height and alloy composition

Electrons tunnel through a uniform dielectric film with a flat barrier and a parabolic effective mass m. For normal incidence at the Fermi level, the WKB transmission is exp(−S), with S = 2t√(2mφ)/ħ, where t is the film thickness and φ the barrier height. In the first theorem, pp is φ and cc is the constant factor 2t√(2m)/ħ, so S = cc·√pp.

At fixed capacitance per area, t is proportional to the dielectric constant k, and S to the figure of merit F = k√(mφ). The second theorem concerns an alloy of composition x in which all three quantities are linear: k = kk + dd·x, φ = pp + qq·x and m = 1 + cc·x, with m in units of its value at x = 0. Here, kk and pp are the values at x = 0, and dd, qq and cc are the derivatives with respect to x.
-/

open Real

namespace TunnellingExponentOfADielectricFilm

/-- At fixed thickness and mass, the derivative of the tunnelling exponent with respect to the barrier height is the exponent divided by twice the barrier height. -/
theorem deriv_tunnelling_exponent_barrier_height (pp cc : ℝ) (hpp : 0 < pp) (hcc : 0 < cc) :
    deriv (fun pp ↦ cc * √pp) pp = cc * √pp / (2 * pp) := by
  have hder : HasDerivAt (fun pp ↦ cc * √pp) _ pp :=
    ((hasDerivAt_id' _).sqrt (by positivity)).const_mul cc
  rw [hder.deriv]
  grind

/-- For an alloy whose dielectric constant, mass and barrier height increase linearly with composition, twice the derivative of ln F with respect to composition is the sum of their relative slopes, with that of the dielectric constant counted twice. -/
theorem two_mul_deriv_log_figure_of_merit_linear_alloy (x kk dd pp qq cc : ℝ) (hx : 0 < x) (hkk : 0 < kk) (hdd : 0 < dd) (hpp : 0 < pp)
    (hqq : 0 < qq) (hcc : 0 < cc) :
    2 * deriv (fun x ↦ log ((kk + dd * x) * √((1 + cc * x) * (pp + qq * x)))) x = 2 * dd / (kk + dd * x) + cc / (1 + cc * x) + qq / (pp + qq * x) := by
  have hder : HasDerivAt (fun x ↦ log ((kk + dd * x) * √((1 + cc * x) * (pp + qq * x)))) _ x :=
    ((((hasDerivAt_id' _).const_mul dd).const_add kk).fun_mul (((((hasDerivAt_id' _).const_mul cc).const_add 1).fun_mul (((hasDerivAt_id' _).const_mul qq).const_add pp)).sqrt (by positivity))).log (by positivity)
  rw [hder.deriv]
  field_simp
  rw [Real.sq_sqrt (by positivity)]
  ring

end TunnellingExponentOfADielectricFilm
